import Mathlib

/-!
# Zero-deposition balance of boron from BCl₃ in H₂

A halide MXₙ (nn denotes n) in H₂ equilibrates as ideal gas with solid M; all halogen stays gaseous. The deposit D is moles of new solid per mole of gas, times total pressure Ps. Pressures are in units of 100 kPa. pHX, pX, pXX are the pressures of HX, X, X₂; pa, pb those of two M-bearing gases with aa, ab M atoms and ka, kb halogen atoms.

For boron, pHX, pa, pb refer to HCl, BCl₃, BHCl₂. k1, k2 are the equilibrium constants of BCl₃ + 3/2 H₂ ⇌ B(s) + 3 HCl and BCl₃ + H₂ ⇌ BHCl₂ + HCl; r is the BHCl₂/HCl pressure ratio, ws the H₂ pressure. At the balance point D = 0, hs and bsy are the HCl and BCl₃ pressures, fs and gs the BCl₃ and H₂ feed pressures, and σ = hs/(hs + 2ws).
-/

open Real

namespace ZeroDepositionBalanceOfBoronFrom

/-- For two M-bearing gases, the M fed (1/nn of the gaseous halogen) minus the gaseous M equals 1/nn of the difference between the free and hydrogen-bound halogen and the halogen deficit (aa·nn − ka)·pa + (ab·nn − kb)·pb. -/
theorem deposit_eq_halogen_minus_deficit_over_n (pHX pX pXX pa pb aa ab ka kb nn : ℝ) (hpHX : 0 < pHX) (hpX : 0 < pX) (hpXX : 0 < pXX)
    (hpa : 0 < pa) (hpb : 0 < pb) (haa : 0 < aa) (hab : 0 < ab) (hka : 0 < ka) (hkb : 0 < kb)
    (hnn : 0 < nn) :
    (pHX + pX + 2 * pXX + ka * pa + kb * pb) / nn - (aa * pa + ab * pb) = (pHX + pX + 2 * pXX - (aa * nn - ka) * pa - (ab * nn - kb) * pb) / nn := by
  field_simp
  ring

/-- With chlorine carried by HCl, BCl₃ and BHCl₂, the boron fed (one third of the gaseous chlorine) minus the gaseous boron equals one third of the HCl pressure minus one third of the BHCl₂ pressure. -/
theorem boron_deposit_eq_third_of_hcl_minus_bhcl2 (pHX pa pb : ℝ) (hpHX : 0 < pHX) (hpa : 0 < pa) (hpb : 0 < pb) :
    (pHX + 3 * pa + 2 * pb) / 3 - (pa + pb) = (pHX - pb) / 3 := by
  ring

/-- With HCl pressure (k1/k2)·r·√ws and BCl₃ pressure (k1²/k2³)·r³, the reaction quotient of BCl₃ + 3/2 H₂ ⇌ B(s) + 3 HCl equals k1. -/
theorem parametrized_pressures_satisfy_deposition_equilibrium (r k1 k2 ws : ℝ) (hr : 0 < r) (hk1 : 0 < k1) (hk2 : 0 < k2) (hws : 0 < ws) :
    (k1 / k2 * r * √ws) ^ 3 / (k1 ^ 2 / k2 ^ 3 * r ^ 3 * (√ws) ^ 3) = k1 := by
  field_simp

/-- In the balances linearised about D = 0, the coefficient of D is 6ws/hs − 3/2 + gs/(2Ps) in the change of the H₂ feed pressure and −(9bsy/hs + 2 − fs/(2Ps)) in the change of the BCl₃ feed pressure. The theorem states that σ times the first coefficient minus the second equals 9bsy/hs + 5 − (9/2)σ + (σ·gs − fs)/(2Ps). -/
theorem linearized_deposit_coefficient_eq (ws hs fs gs Ps bsy : ℝ) (hws : 0 < ws) (hhs : 0 < hs) (hfs : 0 < fs) (hgs : 0 < gs)
    (hPs : 0 < Ps) (hbsy : 0 < bsy) :
    hs / (hs + 2 * ws) * (6 * ws / hs - 3 / 2 + gs / (2 * Ps)) + 9 * bsy / hs + 2 - fs / (2 * Ps) = 9 * bsy / hs + 5 - 9 / 2 * hs / (hs + 2 * ws) + (hs / (hs + 2 * ws) * gs - fs) / (2 * Ps) := by
  field_simp
  ring

/-- At the balance point, the BCl₃ feed pressure bsy + hs minus σ times the H₂ feed pressure ws + hs equals bsy + σ·ws. -/
theorem balanced_bcl3_feed_sub_sigma_mul_h2_feed (ws hs bsy : ℝ) (hws : 0 < ws) (hhs : 0 < hs) (hbsy : 0 < bsy) :
    bsy + hs - hs / (hs + 2 * ws) * (ws + hs) = bsy + hs / (hs + 2 * ws) * ws := by
  field_simp
  ring

end ZeroDepositionBalanceOfBoronFrom
